import Mathlib

/-!
# Two proportional orbitals and the von Weizsäcker kinetic energy density

For real orbitals φ_p with occupations f_p, the electron density is n = Σ f_p φ_p². With a prime for d/dx and λ = ħ²/(2m) for mass m, motion along x contributes λ Σ f_p φ_p′² to the kinetic energy density and λ n′²/(4n) to its von Weizsäcker lower bound. The theorems treat one example of two orbitals sharing a spatial shape: φ₁ = sin x + y and φ₂ = k(sin x + y). Here x > 0 is the position, y > 0 is held fixed in the derivatives, and k > 0 is the constant ratio φ₂/φ₁. The positive numbers f1 and f2 are the occupations, p3 is the value of φ₁ at x, and nsh = f1·p3² + f2·(k·p3)² is the density n at x, assumed nonzero. All derivatives are with respect to x, and the factor λ is omitted.
-/

open Real

namespace TwoProportionalOrbitalsAndTheVon

/-- For the orbitals φ₁ = sin x + y and φ₂ = kφ₁, the slope of the second orbital is φ₂′ = φ₂ n′/(2n), where n is their total density. -/
theorem proportional_sine_orbital_slope_from_density_slope (x y k f1 f2 p3 nsh : ℝ) (hx : 0 < x) (hy : 0 < y) (hk : 0 < k) (hf1 : 0 < f1)
    (hf2 : 0 < f2) (hne : 2 * nsh ≠ 0) (ep3 : p3 = sin x + y)
    (ensh : nsh = f1 * p3 ^ 2 + f2 * (k * p3) ^ 2) :
    deriv (fun x ↦ k * (sin x + y)) x = k * p3 * deriv (fun x ↦ f1 * (sin x + y) ^ 2 + f2 * (k * (sin x + y)) ^ 2) x / (2 * nsh) := by
  subst ensh ep3
  have hder1 : HasDerivAt (fun x ↦ k * (sin x + y)) _ x :=
    ((hasDerivAt_id' _).sin.add_const y).const_mul k
  have hder2 : HasDerivAt (fun x ↦ f1 * (sin x + y) ^ 2 + f2 * (k * (sin x + y)) ^ 2) _ x :=
    ((((hasDerivAt_id' _).sin.add_const y).fun_pow 2).const_mul f1).fun_add (((((hasDerivAt_id' _).sin.add_const y).const_mul k).fun_pow 2).const_mul f2)
  rw [hder1.deriv, hder2.deriv]
  grind

/-- For the orbitals φ₁ = sin x + y and φ₂ = kφ₁, the occupation-weighted sum of squared slopes f1·φ₁′² + f2·φ₂′² equals the von Weizsäcker expression n′²/(4n) along x. -/
theorem proportional_sine_orbitals_kinetic_term_eq_von_weizsaecker (x y k f1 f2 p3 nsh : ℝ) (hx : 0 < x) (hy : 0 < y) (hk : 0 < k) (hf1 : 0 < f1)
    (hf2 : 0 < f2) (hne : 4 * nsh ≠ 0) (ep3 : p3 = sin x + y)
    (ensh : nsh = f1 * p3 ^ 2 + f2 * (k * p3) ^ 2) :
    f1 * (deriv (fun x ↦ sin x + y) x) ^ 2 + f2 * (deriv (fun x ↦ k * (sin x + y)) x) ^ 2 = (deriv (fun x ↦ f1 * (sin x + y) ^ 2 + f2 * (k * (sin x + y)) ^ 2) x) ^ 2 / (4 * nsh) := by
  subst ensh ep3
  have hder1 : HasDerivAt (fun x ↦ sin x + y) _ x :=
    (hasDerivAt_id' _).sin.add_const y
  have hder2 : HasDerivAt (fun x ↦ k * (sin x + y)) _ x :=
    ((hasDerivAt_id' _).sin.add_const y).const_mul k
  have hder3 : HasDerivAt (fun x ↦ f1 * (sin x + y) ^ 2 + f2 * (k * (sin x + y)) ^ 2) _ x :=
    ((((hasDerivAt_id' _).sin.add_const y).fun_pow 2).const_mul f1).fun_add (((((hasDerivAt_id' _).sin.add_const y).const_mul k).fun_pow 2).const_mul f2)
  rw [hder1.deriv, hder2.deriv, hder3.deriv]
  grind

end TwoProportionalOrbitalsAndTheVon
